import Mathlib

/-!
# Threshold voltages of floating-gate cells during block erase

Identical, uncoupled floating-gate cells are erased with the control gate at 0 V and the well at the constant voltage VE. Cc and Ct are the capacitances from floating gate to control gate and to well, qf is the floating-gate charge (taken positive here), phi the floating-gate potential, and kc = Cc/(Cc + Ct) the coupling ratio. The threshold voltage is V = Vn − qf/Cc, with Vn its value for a neutral floating gate.

The electron current leaving the floating gate is exponential in the oxide voltage VE − phi, which gives the erase law dV/dt = −(S/tau)·exp(V/S) with constant voltage S and constant time tau. A cell starting at threshold a then has V = −S·ln(exp(−a/S) + t/tau) after erase time t. A second cell starts at threshold b and has threshold vb at time t; ts = tau·(exp(−b/S) − exp(−a/S)) is the time shift between the two cells.
-/

open Real

namespace ThresholdVoltagesOfFloatingGateCells

/-- For the floating-gate potential phi = (qf + Ct·VE)/(Cc + Ct), the charges on the capacitances to the control gate and to the well add up to qf. -/
theorem floating_gate_potential_satisfies_charge_balance (Cc Ct qf VE phi : ℝ) (hCc : 0 < Cc) (hCt : 0 < Ct) (hqf : 0 < qf) (hVE : 0 < VE)
    (ephi : phi = (qf + Ct * VE) / (Cc + Ct)) :
    Cc * phi + Ct * (phi - VE) = qf := by
  subst ephi
  field_simp
  ring

/-- The oxide voltage VE − phi equals kc·(VE + V − Vn), where V = Vn − qf/Cc is the threshold voltage. -/
theorem oxide_voltage_eq_coupling_ratio_mul_shifted_threshold (Cc Ct qf VE Vn kc phi : ℝ) (hCc : 0 < Cc) (hCt : 0 < Ct) (hqf : 0 < qf) (hVE : 0 < VE)
    (hVn : 0 < Vn) (ekc : kc = Cc / (Cc + Ct)) (ephi : phi = (qf + Ct * VE) / (Cc + Ct)) :
    VE - phi = kc * (VE + (Vn - qf / Cc) - Vn) := by
  subst ephi ekc
  field_simp
  ring

/-- The cell starting at threshold a has, at time t + ts, the same threshold vb that the cell starting at b has at time t. -/
theorem threshold_paths_coincide_after_time_shift (S tau t a b ts vb : ℝ) (hS : 0 < S) (htau : 0 < tau) (ht : 0 < t) (ha : 0 < a)
    (hb : 0 < b) (ets : ts = tau * (exp ((-b) / S) - exp ((-a) / S)))
    (evb : vb = (-S) * log (exp ((-b) / S) + t / tau)) :
    (-S) * log (exp ((-a) / S) + (t + ts) / tau) = vb := by
  subst evb ets
  field_simp
  ring

/-- The derivative of the threshold at fixed erase time t with respect to the starting threshold a is exp(−a/S)/(exp(−a/S) + t/tau). -/
theorem deriv_threshold_wrt_starting_threshold (S tau t a : ℝ) (hS : 0 < S) (htau : 0 < tau) (ht : 0 < t) (ha : 0 < a) :
    deriv (fun a ↦ (-S) * log (exp ((-a) / S) + t / tau)) a = exp ((-a) / S) / (exp ((-a) / S) + t / tau) := by
  have hder : HasDerivAt (fun a ↦ (-S) * log (exp ((-a) / S) + t / tau)) _ a :=
    ((((hasDerivAt_id' _).fun_neg.div_const S).exp.add_const (t / tau)).log (by positivity)).const_mul (-S)
  rw [hder.deriv]
  field_simp

end ThresholdVoltagesOfFloatingGateCells
